import Mathlib

/-!
# Series resistance and mobility attenuation in the drain current of a FinFET

An n-channel FinFET in strong inversion, source grounded, carries a steady drain current I (j in the theorems) at gate voltage vg and drain terminal voltage v; vt is the threshold voltage. A constant series resistance r is split equally between source and drain. The local overdrive is vg−vt−V, with V the quasi-Fermi potential; u is its mean over both channel ends. The uniform mobility is μ₀/(1+tz·u), with low-field mobility μ₀ and intrinsic attenuation coefficient tz; an optional second-order term t2·u² extends this denominator. The gain factor is b = μ₀·Cox·W/L (Cox: gate capacitance per area, W: effective width, L: gate length). The coefficient th is the one fitted in I = b·v·u/(1+th·u); in this model th = tz+b·r. At fixed v, dI/du equals the transconductance gm = ∂I/∂vg. All variables are positive.
-/

open Real

namespace SeriesResistanceAndMobilityAttenuationIn

/-- The current I = b·v·u/(1 + th·u) has the transconductance dI/du = b·v/(1 + th·u)². -/
theorem transconductance_of_fitted_current (b v u th : ℝ) (hb : 0 < b) (hv : 0 < v) (hu : 0 < u) (hth : 0 < th) :
    deriv (fun u ↦ b * v * u / (1 + th * u)) u = b * v / (1 + th * u) ^ 2 := by
  have hder : HasDerivAt (fun u ↦ b * v * u / (1 + th * u)) _ u :=
    ((hasDerivAt_id' _).const_mul (b * v)).fun_div (((hasDerivAt_id' _).const_mul th).const_add 1) (by positivity)
  rw [hder.deriv]
  ring

/-- For the current I = b·v·u/(1 + th·u), with u·gm nonzero, the expression (I/(u·gm) − 1)/u equals the fitted coefficient th. -/
theorem fitted_coefficient_from_current_and_transconductance (b v u th : ℝ) (hb : 0 < b) (hv : 0 < v) (hu : 0 < u) (hth : 0 < th)
    (hne : u * deriv (fun u ↦ b * v * u / (1 + th * u)) u ≠ 0) :
    (b * v * u / (1 + th * u) / (u * deriv (fun u ↦ b * v * u / (1 + th * u)) u) - 1) / u = th := by
  have hder : HasDerivAt (fun u ↦ b * v * u / (1 + th * u)) _ u :=
    ((hasDerivAt_id' _).const_mul (b * v)).fun_div (((hasDerivAt_id' _).const_mul th).const_add 1) (by positivity)
  rw [hder.deriv]
  field_simp
  ring

/-- With the channel ends at the potentials j·r/2 and v − j·r/2, the mean of their overdrives is vg − vt − v/2, whatever the current and the series resistance. -/
theorem mean_overdrive_independent_of_series_resistance (v r vg vt j : ℝ) (hv : 0 < v) (hr : 0 < r) (hvg : 0 < vg) (hvt : 0 < vt) (hj : 0 < j) :
    (vg - vt - j * r / 2 + (vg - vt - (v - j * r / 2))) / 2 = vg - vt - v / 2 := by
  ring

/-- The current I = b·v·u/(1 + (tz + b·r)·u) satisfies I·(1 + tz·u) = b·u·(v − I·r), the equation of a channel that receives the voltage v − I·r. -/
theorem current_satisfies_channel_equation_with_series_resistance (b v u tz r : ℝ) (hb : 0 < b) (hv : 0 < v) (hu : 0 < u) (htz : 0 < tz) (hr : 0 < r) :
    b * v * u / (1 + (tz + b * r) * u) * (1 + tz * u) = b * u * (v - r * b * v * u / (1 + (tz + b * r) * u)) := by
  field_simp
  ring

/-- For the current I = b·v·u/(1 + (tz + b·r)·u), the total resistance v/I is the sum of 1/(b·u), the attenuation term tz/b and the series resistance r. -/
theorem total_resistance_as_sum_of_three_terms (b v u tz r : ℝ) (hb : 0 < b) (hv : 0 < v) (hu : 0 < u) (htz : 0 < tz) (hr : 0 < r) :
    v / (b * v * u / (1 + (tz + b * r) * u)) = 1 / (b * u) + tz / b + r := by
  field_simp
  ring

/-- For the current I = b·v·u/(1 + (tz + b·r)·u + t2·u²), the total resistance v/I is 1/(b·u) + tz/b + r plus the overdrive-dependent term t2·u/b. -/
theorem total_resistance_with_second_order_attenuation (b v u tz r t2 : ℝ) (hb : 0 < b) (hv : 0 < v) (hu : 0 < u) (htz : 0 < tz) (hr : 0 < r)
    (ht2 : 0 < t2) :
    v / (b * v * u / (1 + (tz + b * r) * u + t2 * u ^ 2)) = 1 / (b * u) + tz / b + r + t2 * u / b := by
  field_simp
  ring

/-- For the current I = b·v·u/(1 + th·u + t2·u²), the ratio I²/gm equals b·v·u²/(1 − t2·u²), provided gm ≠ 0 and t2·u² ≠ 1. -/
theorem current_squared_over_transconductance_with_second_order_attenuation (b v u th t2 : ℝ) (hb : 0 < b) (hv : 0 < v) (hu : 0 < u) (hth : 0 < th) (ht2 : 0 < t2)
    (hne : deriv (fun u ↦ b * v * u / (1 + th * u + t2 * u ^ 2)) u ≠ 0)
    (hne1 : 1 - t2 * u ^ 2 ≠ 0) :
    (b * v * u / (1 + th * u + t2 * u ^ 2)) ^ 2 / deriv (fun u ↦ b * v * u / (1 + th * u + t2 * u ^ 2)) u = b * v * u ^ 2 / (1 - t2 * u ^ 2) := by
  have hder : HasDerivAt (fun u ↦ b * v * u / (1 + th * u + t2 * u ^ 2)) _ u :=
    ((hasDerivAt_id' _).const_mul (b * v)).fun_div ((((hasDerivAt_id' _).const_mul th).const_add 1).fun_add (((hasDerivAt_id' _).fun_pow 2).const_mul t2)) (by positivity)
  rw [hder.deriv]
  field_simp
  ring

/-- For the current I = b·v·u/(1 + (tz + b·r)·u), the fraction 1 − I·r/v of the drain bias that falls across the channel equals (1 + tz·u)/(1 + (tz + b·r)·u). At fixed overdrive u it does not depend on v. -/
theorem fraction_of_drain_bias_across_channel (b v u tz r : ℝ) (hb : 0 < b) (hv : 0 < v) (hu : 0 < u) (htz : 0 < tz) (hr : 0 < r) :
    1 - r * (b * v * u / (1 + (tz + b * r) * u)) / v = (1 + tz * u) / (1 + (tz + b * r) * u) := by
  field_simp
  ring

end SeriesResistanceAndMobilityAttenuationIn
